import Mathlib

/-!
# Response of the Morse binding energy to depth, mass and inverse range

A molecule, treated as a point mass ms, is bound to a rigid, flat surface by the Morse potential V(z) = Ds·[exp(−2·av·(z − z₀)) − 2·exp(−av·(z − z₀))]. Here z is its height, z₀ the height of the potential minimum, Ds the well depth and av the inverse range. The reduced Planck constant is hb, and us = hb·av/√(8·ms·Ds) is a dimensionless parameter. The energy needed to remove the molecule from the ground level to rest far from the surface is taken as the binding energy Ds·(1 − us)², which holds for us < 1. Each derivative is taken with respect to one of Ds, ms and av, with the other two and hb held fixed, and is multiplied by that variable.
-/

open Real

namespace ResponseOfTheMorseBindingEnergy

/-- The well depth times the derivative of the binding energy with respect to the depth equals Ds·(1 − us). -/
theorem depth_mul_deriv_binding_energy (Ds ms av hb us : ℝ) (hDs : 0 < Ds) (hms : 0 < ms) (hav : 0 < av) (hhb : 0 < hb)
    (eus : us = hb * av / √(8 * ms * Ds)) :
    Ds * deriv (fun Ds ↦ Ds * (1 - hb * av / √(8 * ms * Ds)) ^ 2) Ds = Ds * (1 - us) := by
  subst eus
  have hder : HasDerivAt (fun Ds ↦ Ds * (1 - hb * av / √(8 * ms * Ds)) ^ 2) _ Ds :=
    (hasDerivAt_id' _).fun_mul ((((hasDerivAt_const _ (hb * av)).fun_div (((hasDerivAt_id' _).const_mul (8 * ms)).sqrt (by positivity)) (by positivity)).const_sub 1).fun_pow 2)
  rw [hder.deriv]
  grind

/-- The mass times the derivative of the binding energy with respect to the mass equals Ds·us·(1 − us). -/
theorem mass_mul_deriv_binding_energy (Ds ms av hb us : ℝ) (hDs : 0 < Ds) (hms : 0 < ms) (hav : 0 < av) (hhb : 0 < hb)
    (eus : us = hb * av / √(8 * ms * Ds)) :
    ms * deriv (fun ms ↦ Ds * (1 - hb * av / √(8 * ms * Ds)) ^ 2) ms = Ds * us * (1 - us) := by
  subst eus
  have hder : HasDerivAt (fun ms ↦ Ds * (1 - hb * av / √(8 * ms * Ds)) ^ 2) _ ms :=
    ((((hasDerivAt_const _ (hb * av)).fun_div ((((hasDerivAt_id' _).const_mul 8).mul_const Ds).sqrt (by positivity)) (by positivity)).const_sub 1).fun_pow 2).const_mul Ds
  rw [hder.deriv]
  grind

/-- The inverse range times the derivative of the binding energy with respect to the inverse range equals −2·Ds·us·(1 − us). -/
theorem inverse_range_mul_deriv_binding_energy (Ds ms av hb us : ℝ) (hDs : 0 < Ds) (hms : 0 < ms) (hav : 0 < av) (hhb : 0 < hb)
    (eus : us = hb * av / √(8 * ms * Ds)) :
    av * deriv (fun av ↦ Ds * (1 - hb * av / √(8 * ms * Ds)) ^ 2) av = (-2) * Ds * us * (1 - us) := by
  subst eus
  have hder : HasDerivAt (fun av ↦ Ds * (1 - hb * av / √(8 * ms * Ds)) ^ 2) _ av :=
    (((((hasDerivAt_id' _).const_mul hb).div_const (√(8 * ms * Ds))).const_sub 1).fun_pow 2).const_mul Ds
  rw [hder.deriv]
  ring

end ResponseOfTheMorseBindingEnergy
